import Mathlib

/-!
# Hole storage time of an epitaxial Schottky diode

A Schottky diode carries forward current density J by thermionic emission (saturation value J_s, barrier φ_B). Its neutral n-type layer (thickness L, doping N_D, electron diffusivity D_n) stores holes without recombination or hole current. The storage time τ is stored charge over J; τ_s is its field-free, low-injection value for J≫J_s. Put J_d = qD_nN_D/L.

In the deviation theorems, x = J/J_d and b = J_s/J_d; b/x + x/2 approximates τ/τ_s−1 at low injection for J_s≪J≪J_d.

In the factorization, j = J/J_d, b = u₀ and k = ln(u_L/u₀), where u₀ and u_L are hole densities over N_D at the layer's contact side and back. Transport gives u_L−u₀ = (j−k)/2.

In the temperature theorem, x is temperature and b = (E_g−qφ_B)/k_B is held fixed, E_g being the band gap; τ_s ∝ x·exp(−b/x).
-/

open Real

namespace HoleStorageTimeOfAnEpitaxial

/-- The leading relative deviation b/x + x/2 of the storage time from τ_s has zero derivative with respect to the reduced current x at x = √(2b), that is, at J = √(2J_sJ_d). -/
theorem leading_deviation_stationary_current (b : ℝ) (hb : 0 < b) :
    deriv (fun x ↦ b / x + x / 2) (√(2 * b)) = 0 := by
  have hder : HasDerivAt (fun x ↦ b / x + x / 2) _ (√(2 * b)) :=
    ((hasDerivAt_const _ b).fun_div (hasDerivAt_id' _) (by positivity)).fun_add ((hasDerivAt_id' _).div_const 2)
  rw [hder.deriv]
  field_simp
  rw [Real.sq_sqrt (by positivity)]
  ring

/-- At the reduced current x = √(2b), the leading relative deviation b/x + x/2 equals √(2b), that is, √(2J_s/J_d). -/
theorem leading_deviation_at_stationary_current (b : ℝ) (hb : 0 < b) :
    b / √(2 * b) + √(2 * b) / 2 = √(2 * b) := by
  field_simp
  rw [Real.sq_sqrt (by positivity)]
  ring

/-- With u_L − u₀ = (j − k)/2 and u₀ = b substituted, the expression 4(u_L − u₀)(1 + u_L + u₀)/j² for the storage time in units of L²/(4D_n) factors as (1 − k/j)(1 − (k − 2 − 4b)/j). -/
theorem storage_time_factorization (j b k : ℝ) (hj : 0 < j) (hb : 0 < b) (hk : 0 < k) :
    4 * ((j - k) / 2) * (1 + 2 * b + (j - k) / 2) / j ^ 2 = (1 - k / j) * (1 - (k - 2 - 4 * b) / j) := by
  field_simp
  ring

/-- For a positive hole barrier E_g − qφ_B, the temperature dependence x·exp(−b/x) of τ_s has the logarithmic slope d ln τ_s/d ln x = 1 + b/x. -/
theorem storage_time_logarithmic_temperature_slope (x b : ℝ) (hx : 0 < x) (hb : 0 < b) :
    x * deriv (fun x ↦ log (x * exp ((-b) / x))) x = 1 + b / x := by
  have hder : HasDerivAt (fun x ↦ log (x * exp ((-b) / x))) _ x :=
    ((hasDerivAt_id' _).fun_mul ((hasDerivAt_const _ (-b)).fun_div (hasDerivAt_id' _) (by positivity)).exp).log (by positivity)
  rw [hder.deriv]
  field_simp
  ring

end HoleStorageTimeOfAnEpitaxial
